import Mathlib

/-!
# Current through a parabolic barrier with one subband

Non-interacting electrons pass from a cathode to an anode through one spin-degenerate subband. Its bottom follows the inverted parabola P − mω²z²/2, with effective mass m and position z along the path. Energies are measured from an origin that moves with the barrier top, so the top stays at P. An electron of energy x is transmitted with probability 1/(1 + exp(a(P − x))), where a = 2π/(ħω).

The reservoirs are at zero temperature. The energy u = eV is the elementary charge e times the bias V, and b is the fraction of the bias that drops between the cathode and the barrier top. The cathode is filled up to bu and the anode up to −(1 − b)u. The current is 2e/h times u + log((1 + exp(a(P − bu)))/(1 + exp(a(P + (1 − b)u))))/a, with a, P and b independent of the bias.
-/

open Real

namespace CurrentThroughAParabolicBarrierWith

/-- The function x + log(1 + exp(a(P − x)))/a has the transmission probability at energy x as its derivative with respect to x. -/
theorem deriv_antiderivative_eq_transmission (a P x : ℝ) (ha : 0 < a) :
    deriv (fun x ↦ x + log (1 + exp (a * (P - x))) / a) x = 1 / (1 + exp (a * (P - x))) := by
  have hder : HasDerivAt (fun x ↦ x + log (1 + exp (a * (P - x))) / a) _ x :=
    (hasDerivAt_id' _).fun_add ((((((hasDerivAt_id' _).const_sub P).const_mul a).exp.const_add 1).log (by positivity)).div_const a)
  rw [hder.deriv]
  field_simp
  ring

/-- The derivative with respect to u of the current, in units of 2e/h, is a weighted sum of two transmission probabilities. The one at the highest filled cathode level has weight b, and the one at the highest filled anode level has weight 1 − b. -/
theorem deriv_current_eq_weighted_transmission (a u P b : ℝ) (ha : 0 < a) (hu : 0 < u) (hb : 0 < b) :
    deriv (fun u ↦ u + log ((1 + exp (a * (P - b * u))) / (1 + exp (a * (P + (1 - b) * u)))) / a) u = b / (1 + exp (a * (P - b * u))) + (1 - b) / (1 + exp (a * (P + (1 - b) * u))) := by
  have hder : HasDerivAt (fun u ↦ u + log ((1 + exp (a * (P - b * u))) / (1 + exp (a * (P + (1 - b) * u)))) / a) _ u :=
    (hasDerivAt_id' _).fun_add ((((((((hasDerivAt_id' _).const_mul b).const_sub P).const_mul a).exp.const_add 1).fun_div (((((hasDerivAt_id' _).const_mul (1 - b)).const_add P).const_mul a).exp.const_add 1) (by positivity)).log (by positivity)).div_const a)
  rw [hder.deriv]
  field_simp
  ring

end CurrentThroughAParabolicBarrierWith
